import Mathlib

/-!
# Charge storage in a saturated p–n–p transistor

A saturated p–n–p transistor is switched off by reversing its base current while the load holds the collector current constant. In the charge-control model, aF and aR are the forward and reverse common-base gains, and tF and tR the transit times. The excess charge qx is the stored charge beyond that at the edge of saturation. It has time constant ts, and s is the time since the reversal. The base current is b1 before the reversal and −b2 after it; i0 is the base current at the edge of saturation.

The steady hole profile is that of a uniform, field-free base with low-level injection. There w is the base width divided by the hole diffusion length, ie the emitter current entering and ic the collector current leaving.
-/

open Real

namespace ChargeStorageInASaturatedP

/-- The excess charge per unit of reverse charge, divided by the base current above i0 that sustains it, equals aF (tF + aR tR) / (1 − aF aR). This is the storage time constant in terms of the gains and transit times. -/
theorem storage_time_constant_from_gains_and_transit_times (aF aR tF tR : ℝ) (haF : 0 < aF) (haR : 0 < aR) (htF : 0 < tF) (htR : 0 < tR)
    (hne : (1 - aF) / (aF * aR * tR) + (1 - aR) / (aR * tR) ≠ 0) (hne1 : 1 - aF * aR ≠ 0) :
    (1 + tF / (aR * tR)) / ((1 - aF) / (aF * aR * tR) + (1 - aR) / (aR * tR)) = aF * (tF + aR * tR) / (1 - aF * aR) := by
  field_simp
  ring

/-- The stated exponential expression for the excess charge satisfies the charge-control equation after the base current is reversed: its time derivative plus qx / ts equals −b2 − i0. -/
theorem excess_charge_satisfies_charge_control_equation (s b1 b2 i0 ts qx : ℝ) (hs : 0 < s) (hb1 : 0 < b1) (hb2 : 0 < b2) (hi0 : 0 < i0)
    (hts : 0 < ts) (eqx : qx = ts * ((b1 + b2) * exp ((-s) / ts) - (b2 + i0))) :
    deriv (fun s ↦ ts * ((b1 + b2) * exp ((-s) / ts) - (b2 + i0))) s + qx / ts = (-b2) - i0 := by
  subst eqx
  have hder : HasDerivAt (fun s ↦ ts * ((b1 + b2) * exp ((-s) / ts) - (b2 + i0))) _ s :=
    ((((hasDerivAt_id' _).fun_neg.div_const ts).exp.const_mul (b1 + b2)).sub_const (b2 + i0)).const_mul ts
  rw [hder.deriv]
  field_simp
  ring

/-- At the collector edge, the steady hole profile, in scaled form, equals w / sinh w times the difference between the base current ie − ic and its value at the edge of saturation, ic (cosh w − 1). -/
theorem steady_collector_edge_density_from_base_current (w ie ic : ℝ) (hw : 0 < w) (hie : 0 < ie) (hic : 0 < ic) :
    w * (ie * cosh (w * (1 - 1)) - ic * cosh (w * 1)) / sinh w = w / sinh w * (ie - ic - ic * (cosh w - 1)) := by
  simp
  ring

end ChargeStorageInASaturatedP
